import Mathlib

/-!
# Free energy of a sphere trapped at a liquid–air surface

A smooth, rigid sphere of radius Rs cuts a flat liquid–air surface of tension g. The contact angle th is measured through the liquid, and z is the height of the sphere's centre above the surface. Temperature is constant; gravity, charge, line tension and contact-angle hysteresis are omitted.

The free energy G is counted from the sphere wholly in the liquid. For −Rs ≤ z ≤ Rs, a cap of area 2π·Rs·(Rs + z) is dry, which by Young's law adds g·cos th per area, and a disc of liquid–air surface of area π·(Rs² − z²) is removed. This gives the expression taken as the premise:

G = g·[2π·Rs·(Rs + z)·cos th − π·(Rs² − z²)].

The equilibrium height is z = −Rs·cos th, and the sphere is just submerged at z = −Rs.
-/

open Real

namespace FreeEnergyOfASphereTrapped

/-- The free energy of the sphere with its centre at height z can be written as G = π·g·[(z + Rs·cos th)² − Rs²·(1 − cos th)²]. -/
theorem free_energy_as_completed_square (Rs g th z G : ℝ) (hRs : 0 < Rs) (hg : 0 < g) (hth : 0 < th)
    (eG : G = g * (2 * π * Rs * (Rs + z) * cos th - π * (Rs ^ 2 - z ^ 2))) :
    G = π * g * ((z + Rs * cos th) ^ 2 - Rs ^ 2 * (1 - cos th) ^ 2) := by
  subst eG
  ring

/-- The free energy at the just-submerged position z = −Rs minus that at the equilibrium height z = −Rs·cos th equals π·Rs²·g·(1 − cos th)². -/
theorem free_energy_difference_from_equilibrium_to_submerged (Rs g th : ℝ) (hRs : 0 < Rs) (hg : 0 < g) (hth : 0 < th) :
    g * (2 * π * Rs * (Rs + (-Rs)) * cos th - π * (Rs ^ 2 - (-Rs) ^ 2)) - g * (2 * π * Rs * (Rs + (-Rs) * cos th) * cos th - π * (Rs ^ 2 - ((-Rs) * cos th) ^ 2)) = π * Rs ^ 2 * g * (1 - cos th) ^ 2 := by
  ring

end FreeEnergyOfASphereTrapped
